import Mathlib

/-!
# Photon avalanche in a three-level rate model: threshold and slow dynamics

Identical, uncorrelated ions occupy ground level 1, reservoir level 2 and emitting level 3 in fractions n1, n2, n3, with time derivatives f1, f2, f3. A steady pump drives 1→2 at rate Pp and 2→3 at rate Rp, without stimulated emission. Levels 2 and 3 decay at rates W2 and W3; a fraction bb of level-3 decays ends in level 2, the rest in level 1. Cross-relaxation, at rate sx·n1·n3 per ion, puts a level-3 and a level-1 ion into level 2.

Write Aa=W3+sx, Bb=bb·W3+2·sx and gg=Bb−Aa. For Pp=0 and weak excitation, Kk is the mean number of level-2 ions that one such ion leaves per cycle, −Sg and Dd are the linearised rate matrix's trace and determinant, and Rt=W2·Aa/gg is the avalanche threshold of Rp if gg>0. S0 is Sg at Rp=Rt, and fz is the time derivative of z=n2+(Bb/Aa)·n3.
-/

open Real

namespace PhotonAvalancheInAThreeLevel

/-- The rate equations conserve the number of ions: the excited fraction n2 + n3 changes at minus the rate of the ground-level fraction n1. -/
theorem rate_equations_conserve_ion_number (W2 W3 Rp Pp sx bb n2 n3 n1 f1 f2 f3 : ℝ) (hW2 : 0 < W2) (hW3 : 0 < W3) (hRp : 0 < Rp)
    (hPp : 0 < Pp) (hsx : 0 < sx) (hbb : 0 < bb) (hn2 : 0 < n2) (hn3 : 0 < n3)
    (en1 : n1 = 1 - n2 - n3)
    (ef1 : f1 = (-Pp) * n1 + W2 * n2 + (1 - bb) * W3 * n3 - sx * n1 * n3)
    (ef2 : f2 = Pp * n1 - (W2 + Rp) * n2 + bb * W3 * n3 + 2 * sx * n1 * n3)
    (ef3 : f3 = Rp * n2 - W3 * n3 - sx * n1 * n3) :
    f2 + f3 = -f1 := by
  subst ef3 ef2 ef1 en1
  ring

/-- At the pump rate Rp = Rt, the expression Rp/(W2 + Rp) · Bb/Aa for the mean number of level-2 ions left by one such ion after a cycle equals 1. -/
theorem mean_yield_is_one_at_threshold (W2 W3 sx bb Aa gg Rt : ℝ) (hW2 : 0 < W2) (hW3 : 0 < W3) (hsx : 0 < sx) (hbb : 0 < bb)
    (hne : gg ≠ 0) (hne1 : W2 + Rt ≠ 0) (eAa : Aa = W3 + sx) (egg : gg = sx - (1 - bb) * W3)
    (eRt : Rt = W2 * Aa / gg) :
    Rt / (W2 + Rt) * (bb * W3 + 2 * sx) / (W3 + sx) = 1 := by
  subst eRt egg eAa
  grind

/-- For gg ≠ 0, the threshold expression Rt differs from the reservoir decay rate W2 by Rt − W2 = (2 − bb)·W2·W3/gg. -/
theorem threshold_minus_reservoir_decay_rate (W2 W3 sx bb Aa gg Rt : ℝ) (hW2 : 0 < W2) (hW3 : 0 < W3) (hsx : 0 < sx) (hbb : 0 < bb)
    (hne : gg ≠ 0) (eAa : Aa = W3 + sx) (egg : gg = sx - (1 - bb) * W3)
    (eRt : Rt = W2 * Aa / gg) :
    Rt - W2 = (2 - bb) * W2 * W3 / gg := by
  subst eRt egg eAa
  grind

/-- The discriminant Sg² − 4·Dd of the characteristic polynomial of the rate matrix, linearised about the unexcited state with Pp = 0, equals (W2 + Rp − Aa)² + 4·Rp·Bb. -/
theorem linearised_rate_matrix_discriminant (W2 W3 Rp sx bb Aa Bb gg Dd Sg : ℝ) (hW2 : 0 < W2) (hW3 : 0 < W3) (hRp : 0 < Rp)
    (hsx : 0 < sx) (hbb : 0 < bb) (eAa : Aa = W3 + sx) (eBb : Bb = bb * W3 + 2 * sx)
    (egg : gg = sx - (1 - bb) * W3) (eDd : Dd = W2 * Aa - gg * Rp) (eSg : Sg = W2 + Rp + Aa) :
    Sg ^ 2 - 4 * Dd = (W2 + Rp - Aa) ^ 2 + 4 * Rp * Bb := by
  subst eSg eDd egg eBb eAa
  ring

/-- The fractional population change per cycle, Kk − 1, divided by the mean cycle time 1/(W2 + Rp) + 1/Aa, equals −Dd/Sg. -/
theorem fractional_gain_per_cycle_time (W2 W3 Rp sx bb Aa gg Dd Bb Kk Sg : ℝ) (hW2 : 0 < W2) (hW3 : 0 < W3) (hRp : 0 < Rp)
    (hsx : 0 < sx) (hbb : 0 < bb) (eAa : Aa = W3 + sx) (egg : gg = sx - (1 - bb) * W3)
    (eDd : Dd = W2 * Aa - gg * Rp) (eBb : Bb = bb * W3 + 2 * sx)
    (eKk : Kk = Rp / (W2 + Rp) * Bb / Aa) (eSg : Sg = W2 + Rp + Aa) :
    (Kk - 1) / (1 / (W2 + Rp) + 1 / Aa) = (-Dd) / Sg := by
  subst eSg eKk eBb eDd egg eAa
  field_simp
  ring

/-- For gg ≠ 0 and Rp ≠ W2, one minus gg·(Rp − Rt)/(sx·(Rp − W2)), the expression for the excited fraction on the nonzero steady branch at Pp = 0, equals W3·(W2 + (1 − bb)·Rp)/(sx·(Rp − W2)). -/
theorem ground_fraction_of_nonzero_steady_root (W2 W3 Rp sx bb Aa gg Rt : ℝ) (hW2 : 0 < W2) (hW3 : 0 < W3) (hRp : 0 < Rp) (hsx : 0 < sx)
    (hbb : 0 < bb) (hne : gg ≠ 0) (hne1 : sx * (Rp - W2) ≠ 0) (eAa : Aa = W3 + sx)
    (egg : gg = sx - (1 - bb) * W3) (eRt : Rt = W2 * Aa / gg) :
    1 - gg * (Rp - Rt) / (sx * (Rp - W2)) = W3 * (W2 + (1 - bb) * Rp) / (sx * (Rp - W2)) := by
  subst eRt egg eAa
  grind

/-- The time derivative of the weighted excitation z = n2 + (Bb/Aa)·n3 is exactly the seed term Pp·n1, plus (gg/Aa)·(Rp − Rt)·n2, minus the saturation term (2 − bb)·sx·W3·(n2 + n3)·n3/Aa. -/
theorem rate_of_change_of_weighted_excitation (W2 W3 Rp Pp sx bb n2 n3 Aa gg Rt Bb n1 f2 f3 fz : ℝ) (hW2 : 0 < W2) (hW3 : 0 < W3)
    (hRp : 0 < Rp) (hPp : 0 < Pp) (hsx : 0 < sx) (hbb : 0 < bb) (hn2 : 0 < n2) (hn3 : 0 < n3)
    (hne : gg ≠ 0) (eAa : Aa = W3 + sx) (egg : gg = sx - (1 - bb) * W3)
    (eRt : Rt = W2 * Aa / gg) (eBb : Bb = bb * W3 + 2 * sx) (en1 : n1 = 1 - n2 - n3)
    (ef2 : f2 = Pp * n1 - (W2 + Rp) * n2 + bb * W3 * n3 + 2 * sx * n1 * n3)
    (ef3 : f3 = Rp * n2 - W3 * n3 - sx * n1 * n3) (efz : fz = f2 + Bb / Aa * f3) :
    fz = Pp * n1 + gg / Aa * (Rp - Rt) * n2 - (2 - bb) * sx * W3 / Aa * (n2 + n3) * n3 := by
  subst efz ef3 ef2 en1 eBb eRt egg eAa
  grind

/-- The time derivative Rp·f2 − Aa·f3 of the combination w = Rp·n2 − Aa·n3 equals exactly −Sg·w + Rp·Pp·n1 − Dd·n3 − (2·Rp + Aa)·sx·(n2 + n3)·n3. -/
theorem rate_of_change_of_upper_level_imbalance (W2 W3 Rp Pp sx bb n2 n3 Aa gg Dd Sg n1 f2 f3 : ℝ) (hW2 : 0 < W2) (hW3 : 0 < W3)
    (hRp : 0 < Rp) (hPp : 0 < Pp) (hsx : 0 < sx) (hbb : 0 < bb) (hn2 : 0 < n2) (hn3 : 0 < n3)
    (eAa : Aa = W3 + sx) (egg : gg = sx - (1 - bb) * W3) (eDd : Dd = W2 * Aa - gg * Rp)
    (eSg : Sg = W2 + Rp + Aa) (en1 : n1 = 1 - n2 - n3)
    (ef2 : f2 = Pp * n1 - (W2 + Rp) * n2 + bb * W3 * n3 + 2 * sx * n1 * n3)
    (ef3 : f3 = Rp * n2 - W3 * n3 - sx * n1 * n3) :
    Rp * f2 - Aa * f3 = (-Sg) * (Rp * n2 - Aa * n3) + Rp * Pp * n1 - Dd * n3 - (2 * Rp + Aa) * sx * (n2 + n3) * n3 := by
  subst ef3 ef2 en1 eSg eDd egg eAa
  ring

/-- The sum Aa + (Bb/Aa)·Rt, which weights Aa and Rt as z weights n2 and n3, equals S0 = W2 + Rt + Aa. -/
theorem weighted_rate_sum_at_threshold (W2 W3 sx bb Aa Bb gg Rt S0 : ℝ) (hW2 : 0 < W2) (hW3 : 0 < W3) (hsx : 0 < sx)
    (hbb : 0 < bb) (hne : gg ≠ 0) (eAa : Aa = W3 + sx) (eBb : Bb = bb * W3 + 2 * sx)
    (egg : gg = sx - (1 - bb) * W3) (eRt : Rt = W2 * Aa / gg) (eS0 : S0 = W2 + Rt + Aa) :
    Aa + Bb / Aa * Rt = S0 := by
  subst eS0 eRt egg eBb eAa
  grind

end PhotonAvalancheInAThreeLevel
